import Mathlib

/-!
# Mode rates and threshold charges in a two-charge model of npn–pnp latch-up

In a parasitic npn–pnp pair, each collector feeds the other transistor's base. The stored base charges are Qn (npn) and Qp (pnp). Fn and Fp are the forward transit times, Bn and Bp the base-charge loss times, and Jn and Jp the shunt currents across the emitter junctions; all are positive constants. With both emitters on, the middle junction reverse biased and junction capacitances neglected,

dQn/dt = Qp/Fp − Qn/Bn − Jn,
dQp/dt = Qn/Fn − Qp/Bp − Jp.

GS = Bn·Bp/(Fn·Fp) is the product of the two current gains. QnS and QpS are the charges at which both derivatives vanish; for GS > 1 they mark the latch-up threshold. Deviations from them have modes exp(sS·t) and exp(−rS·t), so rS is the decay rate and, for GS > 1, sS is the growth rate. The theorems take the closed formulas for these quantities as hypotheses.
-/

open Real

namespace ModeRatesAndThresholdChargesIn

/-- The decay rate rS equals the rate sS plus the two base-charge loss rates 1/Bn and 1/Bp. -/
theorem decay_rate_eq_growth_rate_add_base_loss_rates (Fn Fp Bn Bp rS sS : ℝ) (hFn : 0 < Fn) (hFp : 0 < Fp) (hBn : 0 < Bn) (hBp : 0 < Bp)
    (erS : rS = (√((1 / Bn - 1 / Bp) ^ 2 + 4 / (Fn * Fp)) + (1 / Bn + 1 / Bp)) / 2)
    (esS : sS = (√((1 / Bn - 1 / Bp) ^ 2 + 4 / (Fn * Fp)) - (1 / Bn + 1 / Bp)) / 2) :
    rS = sS + 1 / Bn + 1 / Bp := by
  subst esS erS
  ring

/-- For a gain product GS ≠ 1, the stationary pnp base charge QpS equals the pnp transit time Fp times the sum of the npn shunt current Jn and the stationary npn base-loss current QnS/Bn. -/
theorem pnp_threshold_charge_from_npn_threshold_charge (Fn Fp Bn Bp Jn Jp GS QnS QpS : ℝ) (hFn : 0 < Fn) (hFp : 0 < Fp) (hBn : 0 < Bn)
    (hBp : 0 < Bp) (hJn : 0 < Jn) (hJp : 0 < Jp) (hne : GS - 1 ≠ 0)
    (eGS : GS = Bn * Bp / (Fn * Fp)) (eQnS : QnS = Bn * (Jn + Bp / Fp * Jp) / (GS - 1))
    (eQpS : QpS = Bp * (Jp + Bn / Fn * Jn) / (GS - 1)) :
    QpS = Fp * (Jn + QnS / Bn) := by
  subst eQpS eQnS eGS
  grind

end ModeRatesAndThresholdChargesIn
